import Mathlib

/-!
# Static and charge-step loads of a plate actuator with parasitic capacitance

A rigid plate on a linear spring of stiffness k faces a parallel fixed plate, without fringing fields or damping. Its displacement toward that plate, divided by the unloaded gap g, is u; motion is confined to 0≤u<1. The actuator capacitance C₀/(1−u) and a parallel, constant parasitic capacitance p·C₀ share a fixed total charge Q.

With the load λ = Q²/(2C₀kg²), sg = 1+p(1−u) and phi = (1−u)/sg, the potential energy divided by kg² is u²/2+λ·phi. Forces balance at u when λ equals the static load function S(u) = u·sg².

When the charge is applied suddenly to the plate resting at u=0, the initial scaled energy is λ/(1+p). lamD is the load for which the scaled potential energy at u equals this initial energy, leaving no kinetic energy. As a function of u, it is the step load function D(u).
-/

open Real

namespace StaticAndChargeStepLoadsOf

/-- The derivative with respect to u of (1−u)/(1+p(1−u)), the scaled electrical energy per unit load, is −1/sg². -/
theorem electrical_energy_factor_derivative (u p sg : ℝ) (hu : 0 < u) (hp : 0 < p) (hne : 1 + p * (1 - u) ≠ 0) (hne1 : sg ^ 2 ≠ 0)
    (esg : sg = 1 + p * (1 - u)) :
    deriv (fun u ↦ (1 - u) / (1 + p * (1 - u))) u = (-1) / sg ^ 2 := by
  subst esg
  have hder : HasDerivAt (fun u ↦ (1 - u) / (1 + p * (1 - u))) _ u :=
    ((hasDerivAt_id' _).const_sub 1).fun_div ((((hasDerivAt_id' _).const_sub 1).const_mul p).const_add 1) hne
  rw [hder.deriv]
  ring

/-- For p > 0, the function S(u) = u(1+p(1−u))² takes the value 4(1+p)³/(27p) at the argument u = (1+p)/(3p). -/
theorem static_load_function_value (p : ℝ) (hp : 0 < p) :
    (1 + p) / (3 * p) * (1 + p * (1 - (1 + p) / (3 * p))) ^ 2 = 4 * (1 + p) ^ 3 / (27 * p) := by
  field_simp
  ring

/-- The load lamD = (u²/2)/(1/(1+p) − phi), given by the energy balance with zero kinetic energy at u, equals (1+p)·u·(1+p−pu)/2. -/
theorem step_load_from_energy_balance (u p sg phi lamD : ℝ) (hu : 0 < u) (hp : 0 < p) (hne : sg ≠ 0)
    (hne1 : 1 / (1 + p) - phi ≠ 0) (esg : sg = 1 + p * (1 - u)) (ephi : phi = (1 - u) / sg)
    (elamD : lamD = u ^ 2 / 2 / (1 / (1 + p) - phi)) :
    lamD = (1 + p) * u * (1 + p - p * u) / 2 := by
  subst elamD ephi esg
  grind

/-- For p > 0, the function D(u) = (1+p)·u·(1+p(1−u))/2 takes the value (1+p)³/(8p) at the argument u = (1+p)/(2p). -/
theorem step_load_function_value (p : ℝ) (hp : 0 < p) :
    (1 + p) * ((1 + p) / (2 * p)) * (1 + p * (1 - (1 + p) / (2 * p))) / 2 = (1 + p) ^ 3 / (8 * p) := by
  field_simp
  ring

/-- For p > 0 and u > 0, the difference between (1+p)³/(8p) and D(u) = (1+p)·u·sg/2 equals p(1+p)/2 times the square of (1+p)/(2p) − u. -/
theorem step_load_function_completed_square (u p sg : ℝ) (hu : 0 < u) (hp : 0 < p) (esg : sg = 1 + p * (1 - u)) :
    (1 + p) ^ 3 / (8 * p) - (1 + p) * u * sg / 2 = p * (1 + p) * ((1 + p) / (2 * p) - u) ^ 2 / 2 := by
  subst esg
  field_simp
  ring

end StaticAndChargeStepLoadsOf
